import Mathlib

/-!
# Strain and in-plane stress of a coherent cubic (110) layer

A uniformly strained cubic layer lies coherently on a thick, unstrained cubic substrate with a (110) surface and parallel crystal axes. Linear elasticity applies, and the upper surface of the layer is free of traction. The elastic stiffnesses C₁₁, C₁₂ and C₄₄ of the layer are a11, a12 and a44, all taken as positive. The in-plane strain is ep = (a_S − a_L)/a_L, where a_S and a_L are the relaxed lattice parameters of substrate and layer. The strain along the surface normal is ep + qs, so qs is its excess over the in-plane strain. The normal stresses along the in-plane directions [1-10] and [001] are tt and tk. Tensile strain and stress are positive. The expressions for qs, tt and tk in terms of the stiffnesses and ep enter the theorems as hypotheses.
-/

open Real

namespace StrainAndInPlaneStressOf

/-- The stiffness combination C₁₁ + C₁₂ + 2C₄₄ equals two thirds of C₁₁ + 2C₁₂, plus one third of C₁₁ − C₁₂, plus 2C₄₄. -/
theorem stiffness_sum_eq_combination_of_stability_terms (a11 a12 a44 : ℝ) (ha11 : 0 < a11) (ha12 : 0 < a12) (ha44 : 0 < a44) :
    a11 + a12 + 2 * a44 = 2 * (a11 + 2 * a12) / 3 + (a11 - a12) / 3 + 2 * a44 := by
  ring

/-- With the given qs, the strain along the surface normal is −(C₁₁ + 3C₁₂ − 2C₄₄)/(C₁₁ + C₁₂ + 2C₄₄) times the in-plane strain. -/
theorem normal_strain_from_in_plane_strain (a11 a12 a44 ep qs : ℝ) (ha11 : 0 < a11) (ha12 : 0 < a12) (ha44 : 0 < a44)
    (eqs : qs = (-2) * (a11 + 2 * a12) * ep / (a11 + a12 + 2 * a44)) :
    ep + qs = (-(a11 + 3 * a12 - 2 * a44)) * ep / (a11 + a12 + 2 * a44) := by
  subst eqs
  field_simp
  ring

/-- The stress along [1-10] times C₁₁ − C₁₂ + 2C₄₄ equals the stress along [001] times 4C₄₄. The other terms on the left-hand side cancel. -/
theorem in_plane_stress_ratio_cross_multiplied (a11 a12 a44 ep tk tt : ℝ) (ha11 : 0 < a11) (ha12 : 0 < a12) (ha44 : 0 < a44)
    (etk : tk = (a11 + 2 * a12) * (a11 - a12 + 2 * a44) * ep / (a11 + a12 + 2 * a44))
    (ett : tt = 4 * a44 * (a11 + 2 * a12) * ep / (a11 + a12 + 2 * a44)) :
    tt / 2 * 1 + (tk - tt / 2) - tk + tt * (a11 - a12 + 2 * a44) = 4 * a44 * tk := by
  subst ett etk
  ring

/-- The sum of the two in-plane stresses equals C₁₁ + 2C₁₂ times the trace of the strain, 3ep + qs. -/
theorem sum_of_in_plane_stresses_eq_stiffness_times_strain_trace (a11 a12 a44 ep qs tk tt : ℝ) (ha11 : 0 < a11) (ha12 : 0 < a12) (ha44 : 0 < a44)
    (eqs : qs = (-2) * (a11 + 2 * a12) * ep / (a11 + a12 + 2 * a44))
    (etk : tk = (a11 + 2 * a12) * (a11 - a12 + 2 * a44) * ep / (a11 + a12 + 2 * a44))
    (ett : tt = 4 * a44 * (a11 + 2 * a12) * ep / (a11 + a12 + 2 * a44)) :
    tt + tk = (a11 + 2 * a12) * (3 * ep + qs) := by
  subst ett etk eqs
  field_simp
  ring

end StrainAndInPlaneStressOf
